import Mathlib

/-!
# Radii of higher-order Laue zone rings

A plane electron wave travels along a lattice direction of a crystal and scatters once, elastically. Its wavenumber is Ks = 1/λ, with λ the wavelength. The scattering vector lies on the Ewald sphere G² + (y − Ks)² = Ks², where y is its height along the beam axis (positive toward the source) and G is the length of its transverse part. The reciprocal lattice forms layers normal to the beam at heights ns·Hs. Here Hs is the layer spacing, the reciprocal of the lattice period along the beam, and ns is the order of the Laue zone. A layer that cuts the sphere gives a ring of radius G. In a slab of thickness ts, the main diffraction maximum of a layer extends over heights from ns·Hs − 1/ts to ns·Hs + 1/ts. The theorems take these variables as positive reals; physically ns is an integer.
-/

open Real

namespace RadiiOfHigherOrderLaueZone

/-- The expression Ks² − (ns·Hs − Ks)² for the squared radius of the ring of order ns equals 2·ns·Hs·Ks − ns²·Hs². -/
theorem laue_ring_radius_sq_expansion (Ks Hs ns : ℝ) (hKs : 0 < Ks) (hHs : 0 < Hs) (hns : 0 < ns) :
    Ks ^ 2 - (ns * Hs - Ks) ^ 2 = 2 * ns * Hs * Ks - ns ^ 2 * Hs ^ 2 := by
  ring

/-- The derivative of the squared ring radius Ks² − (y − Ks)² with respect to the height y is 2(Ks − y). -/
theorem deriv_ring_radius_sq_wrt_height (y Ks : ℝ) (hy : 0 < y) (hKs : 0 < Ks) :
    deriv (fun y ↦ Ks ^ 2 - (y - Ks) ^ 2) y = 2 * (Ks - y) := by
  have hder : HasDerivAt (fun y ↦ Ks ^ 2 - (y - Ks) ^ 2) _ y :=
    (((hasDerivAt_id' _).sub_const Ks).fun_pow 2).const_sub (Ks ^ 2)
  rw [hder.deriv]
  ring

/-- For a slab of thickness ts, the squared ring radius 2·Ks·y − y² at the height y = ns·Hs + 1/ts minus its value at y = ns·Hs − 1/ts equals 4(Ks − ns·Hs)/ts. -/
theorem slab_annulus_radii_sq_difference (Ks Hs ns ts : ℝ) (hKs : 0 < Ks) (hHs : 0 < Hs) (hns : 0 < ns) (hts : 0 < ts) :
    2 * Ks * (ns * Hs + 1 / ts) - (ns * Hs + 1 / ts) ^ 2 - (2 * Ks * (ns * Hs - 1 / ts) - (ns * Hs - 1 / ts) ^ 2) = 4 * (Ks - ns * Hs) / ts := by
  ring

end RadiiOfHigherOrderLaueZone
